import Mathlib

/-!
# Input-output curve of a single-mode laser with spontaneous emission into the mode

A single-mode laser is in a steady state, with averages of products replaced by products of averages. The mode holds p photons on average, and each leaves at the rate kap, absorption by the active region excluded. The active region holds ncar electron-hole pairs, and ns at transparency. Spontaneous radiative recombination has the rate ncar/ts, of which the fraction b enters the mode; nonradiative recombination has the rate ncar/tn. The net stimulated emission rate is taken as b·(ncar − ns)·p/ts. J is the injection current divided by the elementary charge. The dimensionless parameters are rs = ts/tn, xis = b·ns/(kap·ts) and As = (1 + xis)·(1 + rs)/b − xis. In the scaled curve y = p·(A + p)/(1 + p), y is J/kap and A stands for As; s is the logarithmic slope d ln y/d ln p.
-/

open Real

namespace InputOutputCurveOfASingle

/-- For the carrier number ncar = kap·ts·(1 + xis)·p/(b·(1 + p)), spontaneous emission into the mode and net stimulated emission add up to kap·p, the total rate at which photons leave the mode. -/
theorem photon_balance_of_carrier_number (p b kap ts ns xis ncar : ℝ) (hp : 0 < p) (hb : 0 < b) (hkap : 0 < kap) (hts : 0 < ts)
    (hns : 0 < ns) (exis : xis = b * ns / (kap * ts))
    (encar : ncar = kap * ts * (1 + xis) * p / (b * (1 + p))) :
    b * ncar / ts + b * (ncar - ns) * p / ts = kap * p := by
  subst encar exis
  field_simp
  ring

/-- With the same carrier number and J given by the input-output formula in p, the rates of spontaneous radiative recombination, nonradiative recombination and net stimulated emission add up to J. -/
theorem carrier_balance_of_input_output_curve (p b kap ts tn ns rs xis J ncar : ℝ) (hp : 0 < p) (hb : 0 < b) (hkap : 0 < kap)
    (hts : 0 < ts) (htn : 0 < tn) (hns : 0 < ns) (ers : rs = ts / tn)
    (exis : xis = b * ns / (kap * ts))
    (eJ : J = kap / b * (p * (1 + xis) * (1 + b * p + rs) / (1 + p) - xis * b * p))
    (encar : ncar = kap * ts * (1 + xis) * p / (b * (1 + p))) :
    ncar / ts + ncar / tn + b * (ncar - ns) * p / ts = J := by
  subst encar eJ exis ers
  field_simp
  ring

/-- The input-output formula for J can be written as J = kap·p·(As + p)/(1 + p). -/
theorem input_output_curve_in_terms_of_shape_parameter (p b kap ts tn ns rs xis As J : ℝ) (hp : 0 < p) (hb : 0 < b) (hkap : 0 < kap)
    (hts : 0 < ts) (htn : 0 < tn) (hns : 0 < ns) (ers : rs = ts / tn)
    (exis : xis = b * ns / (kap * ts)) (eAs : As = (1 + xis) * (1 + rs) / b - xis)
    (eJ : J = kap / b * (p * (1 + xis) * (1 + b * p + rs) / (1 + p) - xis * b * p)) :
    J = kap * p * (As + p) / (1 + p) := by
  subst eJ eAs exis ers
  field_simp
  ring

/-- The parameter As exceeds 1 by (1 + xis)·(1 − b + rs)/b. -/
theorem shape_parameter_minus_one (b kap ts tn ns rs xis As : ℝ) (hb : 0 < b) (hkap : 0 < kap) (hts : 0 < ts)
    (htn : 0 < tn) (hns : 0 < ns) (ers : rs = ts / tn) (exis : xis = b * ns / (kap * ts))
    (eAs : As = (1 + xis) * (1 + rs) / b - xis) :
    As - 1 = (1 + xis) * (1 - b + rs) / b := by
  subst eAs exis ers
  field_simp
  ring

/-- The logarithmic slope of the scaled current with respect to the photon number is s = 1 − (A − 1)/(1 + A + p + A/p). -/
theorem logarithmic_slope_of_scaled_current (p A y s : ℝ) (hp : 0 < p) (hA : 0 < A) (ey : y = p * (A + p) / (1 + p))
    (es : s = p * deriv (fun p ↦ p * (A + p) / (1 + p)) p / y) :
    s = 1 - (A - 1) / (1 + A + p + A / p) := by
  subst es ey
  have hder : HasDerivAt (fun p ↦ p * (A + p) / (1 + p)) _ p :=
    ((hasDerivAt_id' _).fun_mul ((hasDerivAt_id' _).const_add A)).fun_div ((hasDerivAt_id' _).const_add 1) (by positivity)
  rw [hder.deriv]
  field_simp
  ring

/-- At the photon number p = √A, the scaled current equals A. -/
theorem scaled_current_at_sqrt_shape_parameter (A : ℝ) (hA : 0 < A) :
    √A * (A + √A) / (1 + √A) = A := by
  grind

/-- At the photon number p = √A, the logarithmic slope of the scaled current with respect to the photon number, with the scaled current written as √A·(A + √A)/(1 + √A), is 2/(1 + √A). -/
theorem logarithmic_slope_at_sqrt_shape_parameter (A : ℝ) (hA : 0 < A) :
    √A * deriv (fun p ↦ p * (A + p) / (1 + p)) (√A) / (√A * (A + √A) / (1 + √A)) = 2 / (1 + √A) := by
  have hder : HasDerivAt (fun p ↦ p * (A + p) / (1 + p)) _ (√A) :=
    ((hasDerivAt_id' _).fun_mul ((hasDerivAt_id' _).const_add A)).fun_div ((hasDerivAt_id' _).const_add 1) (by positivity)
  rw [hder.deriv]
  grind

/-- If all spontaneous emission enters the lasing mode (b = 1), the parameter As equals 1 + (ts/tn)·(1 + ns/(kap·ts)). -/
theorem shape_parameter_when_all_spontaneous_emission_enters_mode (kap ts tn ns : ℝ) (hkap : 0 < kap) (hts : 0 < ts) (htn : 0 < tn) (hns : 0 < ns) :
    (1 + 1 * ns / (kap * ts)) * (1 + ts / tn) / 1 - 1 * ns / (kap * ts) = 1 + ts / tn * (1 + ns / (kap * ts)) := by
  ring

end InputOutputCurveOfASingle
